import Mathlib

/-!
# Algebraic steps in the first-order nuclear recoil shift of Dirac–Coulomb levels

A hydrogen-like ion has a Dirac electron of mass m and a spinless point nucleus of charge number Z and mass M (ħ=c=1, 0<Zα<√3/2). To first order in 1/M, with Coulomb interaction and instantaneous transverse-photon exchange, recoil shifts a bound level of energy E (including rest mass) by (m²−E²)/(2M). This shift and Sommerfeld's formula (E/m)² = 1/(1+b/(nr+g)²) are taken as given; the theorems are algebraic steps.

Here ff = E/m, b = (Zα)², nr is the radial quantum number, k = |κ| = j+1/2 with j the electron's total angular momentum, and g = γ = √(k²−b). The principal quantum number is n = nr+k.

In the ground state (k=1), the shift's nuclear kinetic and magnetic parts are the numerators 2−g and −2(1−g²), each divided by g(2g−1) and multiplied by m²b/(2M).
-/

open Real

namespace AlgebraicStepsInTheFirstOrder

/-- For ff > 0, the recoil shift in units of m²/M, (1 − ff²)/2, equals −[(ff − 1) + (ff − 1)²/2]. -/
theorem recoil_shift_in_powers_of_binding_term (ff : ℝ) (hff : 0 < ff) :
    (1 - ff ^ 2) / 2 = -(ff - 1 + (ff - 1) ^ 2 / 2) := by
  ring

/-- For positive b, nr and g, the quantity 1 − (E/m)², with E/m from Sommerfeld's formula, equals b/(nr² + 2·nr·g + g² + b). -/
theorem one_minus_squared_sommerfeld_ratio_as_single_fraction (b nr g : ℝ) (hb : 0 < b) (hnr : 0 < nr) (hg : 0 < g) :
    1 - 1 / (1 + b / (nr + g) ^ 2) = b / (nr ^ 2 + 2 * nr * g + g ^ 2 + b) := by
  field_simp
  ring

/-- For positive nr, k and g, the denominator nr² + 2·nr·g + k² of the recoil shift equals n² − 2·nr·(k − g), where n = nr + k. -/
theorem recoil_denominator_via_principal_quantum_number (nr k g : ℝ) (hnr : 0 < nr) (hk : 0 < k) (hg : 0 < g) :
    nr ^ 2 + 2 * nr * g + k ^ 2 = (nr + k) ^ 2 - 2 * nr * (k - g) := by
  ring

/-- For g > 0, the numerators 2 − g and −2(1 − g²) of the kinetic and magnetic parts of the ground-state shift add up to their common denominator g(2g − 1). -/
theorem ground_state_kinetic_and_magnetic_numerators_sum_to_denominator (g : ℝ) (hg : 0 < g) :
    2 - g - 2 * (1 - g ^ 2) = g * (2 * g - 1) := by
  ring

end AlgebraicStepsInTheFirstOrder
